import Mathlib

/-!
# Curvature of a bilayer silicon strip with mismatch strain

A released silicon strip consists of a heavily boron-doped film of thickness f > 0 bonded perfectly to an undoped substrate of thickness s > 0. The free axial strains of the layers differ by e (film minus substrate). Strains are small, both layers are linear elastic with the same Young's modulus E, plane sections stay plane, only axial stress acts, and there is no external force or moment. The strip then has the curvature κ = 6·e·f·s/(f + s)³.

The thickness ratio is x = s/f, and 6x/(1 + x)³ is the reduced curvature |κ|·f/|e|. The film thickness and e are fixed while x varies.

For layers with different moduli, the curvature formula has a more general denominator. The left side of the last theorem is this denominator at equal moduli, divided by E².
-/

open Real

namespace CurvatureOfABilayerSiliconStrip

/-- The derivative of the reduced curvature with respect to the thickness ratio x is 6(1 − 2x)/(1 + x)⁴. -/
theorem deriv_reduced_curvature (x : ℝ) (hx : 0 < x) :
    deriv (fun x ↦ 6 * x / (1 + x) ^ 3) x = 6 * (1 - 2 * x) / (1 + x) ^ 4 := by
  have hder : HasDerivAt (fun x ↦ 6 * x / (1 + x) ^ 3) _ x :=
    ((hasDerivAt_id' _).const_mul 6).fun_div (((hasDerivAt_id' _).const_add 1).fun_pow 3) (by positivity)
  rw [hder.deriv]
  field_simp
  ring

/-- The difference between 8/9 and the reduced curvature at thickness ratio x equals 2(2x − 1)²(x + 4)/(9(1 + x)³). -/
theorem eight_ninths_sub_reduced_curvature (x : ℝ) (hx : 0 < x) :
    8 / 9 - 6 * x / (1 + x) ^ 3 = 2 * (2 * x - 1) ^ 2 * (x + 4) / (9 * (1 + x) ^ 3) := by
  field_simp
  ring

/-- At equal moduli, the denominator of the general bilayer curvature, divided by E², is the fourth power of the total thickness. -/
theorem bilayer_denominator_at_equal_moduli (f s : ℝ) (hf : 0 < f) (hs : 0 < s) :
    f ^ 4 + s ^ 4 + f * s * (4 * f ^ 2 + 6 * f * s + 4 * s ^ 2) = (f + s) ^ 4 := by
  ring

end CurvatureOfABilayerSiliconStrip
